import Mathlib

/-!
# Pulse angles and zero-angle gate error of the CORPSE sequence

The CORPSE sequence rotates a two-level system with three consecutive rectangular pulses of equal Rabi frequency Ω and phases 0, π, 0, to compensate a constant detuning Δ (rotating-wave approximation). Here th is the target rotation angle, kk is the sequence's angle parameter, and f = Δ/Ω. The pulse angles (Ω times duration), in time order, are ang1 = 2π + th/2 − kk, ang2 = 2π − 2·kk and ang3 = th/2 − kk.

With w = √(1 + f²), the scalar part of the propagator (half its trace) is taken as given:
u₀ = cos(w·th/2) − (2f²/w²) sin(w(π + th/2 − kk)) sin(w(π − kk)).
The choice kk = arcsin(sin(th/2)/2), which cancels the first-order detuning error, gives kk = 0 at th = 0. The target is then the identity, and the gate error is 1 − u₀².
-/

open Real

namespace PulseAnglesAndZeroAngleGate

/-- The three pulse angles, with the middle one counted negative for its opposite phase, add up to the target angle: ang1 − ang2 + ang3 = th. -/
theorem signed_pulse_angles_sum_to_target_angle (th kk ang1 ang2 ang3 : ℝ) (hth : 0 < th) (hkk : 0 < kk)
    (eang1 : ang1 = 2 * π + th / 2 - kk) (eang2 : ang2 = 2 * π - 2 * kk)
    (eang3 : ang3 = th / 2 - kk) :
    ang1 - ang2 + ang3 = th := by
  subst eang3 eang2 eang1
  ring

/-- The total pulse angle ang1 + ang2 + ang3, which is the duration of the sequence in units of 1/Ω, equals 4π + th − 4·kk. -/
theorem total_pulse_angle_eq (th kk ang1 ang2 ang3 : ℝ) (hth : 0 < th) (hkk : 0 < kk)
    (eang1 : ang1 = 2 * π + th / 2 - kk) (eang2 : ang2 = 2 * π - 2 * kk)
    (eang3 : ang3 = th / 2 - kk) :
    ang1 + ang2 + ang3 = 4 * π + th - 4 * kk := by
  subst eang3 eang2 eang1
  ring

/-- For detuning f > 0, the gate error expression 1 − u₀² at th = 0 and kk = 0 simplifies to 1 − (1 − (2f²/w²) sin²(πw))², where w = √(1 + f²). -/
theorem gate_error_at_zero_target_angle (f : ℝ) (hf : 0 < f) :
    1 - (cos (√(1 + f ^ 2) * 0 / 2) - 2 * f ^ 2 / (√(1 + f ^ 2)) ^ 2 * sin (√(1 + f ^ 2) * (π + 0 / 2 - 0)) * sin (√(1 + f ^ 2) * (π - 0))) ^ 2 = 1 - (1 - 2 * f ^ 2 / (√(1 + f ^ 2)) ^ 2 * (sin (π * √(1 + f ^ 2))) ^ 2) ^ 2 := by
  simp
  ring

end PulseAnglesAndZeroAngleGate
